import Mathlib

/-!
# Hydride phases on Ge(100): width of the 3×1 interval and vacancies in the 1×1 phase

A model Ge(100) surface exchanges hydrogen with a reservoir at chemical potential μ and temperature T. Its 2×1, 3×1 and 1×1 phases have coverages θ = 1, 4/3 and 2 and free energies per surface atom g1, g3 and g2, respectively. At fixed coverage each grand potential is g − μθ; equating neighbouring phases gives the 3×1 limits μ₁ = 3(g3 − g1) and μ₂ = 3(g2 − g3)/2.

In the 1×1 phase, H atoms of adjacent dihydrides form independent pair contacts with repulsion w; removing either atom ends the contact. Let s = exp(w/k_BT), and let v be the statistical weight of an empty dihydride site relative to a filled one, without this repulsion. A contact has weights 1 (both sites filled), sv (either one empty) and sv² (both empty). Its vacancies contribute −k_BT·log(1 + 2sv + sv²) to the grand potential.
-/

open Real

namespace HydridePhasesOnGeWidthOf

/-- At fixed coverage, the difference μ₂ − μ₁ between the limits of the 3×1 phase equals 9/2 times the hull margin (2/3)·g1 + (1/3)·g2 − g3. -/
theorem interval_width_eq_nine_halves_hull_margin (g1 g2 g3 : ℝ) :
    3 * (g2 - g3) / 2 - 3 * (g3 - g1) = 9 * (2 * g1 / 3 + g2 / 3 - g3) / 2 := by
  ring

/-- For s > 0, the logarithm of the partition function 1 + 2sv + sv² of one contact in the 1×1 phase has derivative 2s with respect to the vacancy weight v at v = 0. -/
theorem contact_log_partition_deriv_at_zero_vacancy_weight (s : ℝ) (hs : 0 < s) :
    deriv (fun v ↦ log (1 + 2 * s * v + s * v ^ 2)) 0 = 2 * s := by
  have hder : HasDerivAt (fun v ↦ log (1 + 2 * s * v + s * v ^ 2)) _ 0 :=
    ((((hasDerivAt_id' _).const_mul (2 * s)).const_add 1).fun_add (((hasDerivAt_id' _).fun_pow 2).const_mul s)).log (by positivity)
  rw [hder.deriv]
  ring

end HydridePhasesOnGeWidthOf
